import Mathlib

/-!
# Taper and pinch-off of a passivated silicon trench

Vertical ions etch a silicon trench through a mask opening ww. A wall film grows at rate d (reference value dd) while the floor descends at rate V (reference V₀). For constant rates, the wall's angle b from vertical obeys tan b = d/V, and the trench closes at depth ww·V/(2d) (reference z₀).

Scaling the oxygen and ion fluxes by LL and MM is assumed to give d = LL·dd and V = V₀/(1−q+q·LL/MM), where q is the floor's reference oxygen coverage.

In the cavity theorem, q instead measures the film's slowing with depth z: d = dd·(1−q·u), with u = z/z₀ and V = V₀.

In the last two theorems, d = dd and V = V₀/(1+k·z/g), with floor depth z, gap g and constant k; om = √(k·z₀/ww−1/4), and sg is a dimensionless time, initially zero, advancing at rate 2·dd/(g+k·z).
-/

open Real

namespace TaperAndPinchOffOfA

/-- When only the oxygen flux is scaled, tan b relative to its reference value is LL·(1 − q + q·LL). Its derivative with respect to LL at LL = 1 is 1 + q. -/
theorem taper_sensitivity_to_oxygen_flux (q : ℝ) (hq : 0 < q) :
    deriv (fun LL ↦ LL * (1 - q + q * LL)) 1 = 1 + q := by
  have hder : HasDerivAt (fun LL ↦ LL * (1 - q + q * LL)) _ 1 :=
    (hasDerivAt_id' _).fun_mul (((hasDerivAt_id' _).const_mul q).const_add (1 - q))
  rw [hder.deriv]
  ring

/-- When only the ion flux is scaled, the closing depth relative to z₀ is 1/(1 − q + q/MM). Its derivative with respect to MM at MM = 1 is the reference coverage q. -/
theorem closing_depth_sensitivity_to_ion_flux (q : ℝ) (hq : 0 < q) (hne : 1 - q + q / 1 ≠ 0) :
    deriv (fun MM ↦ 1 / (1 - q + q / MM)) 1 = q := by
  have hder : HasDerivAt (fun MM ↦ 1 / (1 - q + q / MM)) _ 1 :=
    (hasDerivAt_const _ 1).fun_div (((hasDerivAt_const _ q).fun_div (hasDerivAt_id' _) (by positivity)).const_add (1 - q)) (by positivity)
  rw [hder.deriv]
  ring

/-- At relative depth u, each silicon wall lies u·ww/2 inward of the mask edge, and its film has grown at rate dd·(1 − q·u) for the time (1 − u)·ww/(2·dd) when the mouth seals. The gap left between the two films equals q·ww·u·(1 − u). -/
theorem cavity_width_at_mouth_closure (ww dd q u : ℝ) (hww : 0 < ww) (hdd : 0 < dd) (hq : 0 < q) (hu : 0 < u) :
    ww - 2 * (u * ww / 2 + dd * (1 - q * u) * (1 - u) * ww / (2 * dd)) = q * ww * u * (1 - u) := by
  field_simp
  ring

/-- For the slowing floor, the derivative with respect to sg of the scaled depth z/z₀ = exp(−sg/2)·sin(om·sg)/om equals the scaled gap g/ww = exp(−sg/2)·(cos(om·sg) − sin(om·sg)/(2·om)). -/
theorem slowing_floor_scaled_depth_derivative_eq_scaled_gap (om sg : ℝ) (hom : 0 < om) (hsg : 0 < sg) :
    deriv (fun sg ↦ exp ((-sg) / 2) * sin (om * sg) / om) sg = exp ((-sg) / 2) * (cos (om * sg) - sin (om * sg) / (2 * om)) := by
  have hder : HasDerivAt (fun sg ↦ exp ((-sg) / 2) * sin (om * sg) / om) _ sg :=
    (((hasDerivAt_id' _).fun_neg.div_const 2).exp.fun_mul ((hasDerivAt_id' _).const_mul om).sin).div_const om
  rw [hder.deriv]
  field_simp
  ring

/-- For the slowing floor, the derivative with respect to sg of the scaled gap g/ww = exp(−sg/2)·(cos(om·sg) − sin(om·sg)/(2·om)) equals −(g/ww + (om² + 1/4)·z/z₀), where z/z₀ = exp(−sg/2)·sin(om·sg)/om. -/
theorem slowing_floor_scaled_gap_derivative (om sg : ℝ) (hom : 0 < om) (hsg : 0 < sg) :
    deriv (fun sg ↦ exp ((-sg) / 2) * (cos (om * sg) - sin (om * sg) / (2 * om))) sg = (-exp ((-sg) / 2)) * (cos (om * sg) - sin (om * sg) / (2 * om) + (om ^ 2 + 1 / 4) * sin (om * sg) / om) := by
  have hder : HasDerivAt (fun sg ↦ exp ((-sg) / 2) * (cos (om * sg) - sin (om * sg) / (2 * om))) _ sg :=
    ((hasDerivAt_id' _).fun_neg.div_const 2).exp.fun_mul (((hasDerivAt_id' _).const_mul om).cos.fun_sub (((hasDerivAt_id' _).const_mul om).sin.div_const (2 * om)))
  rw [hder.deriv]
  field_simp
  ring

end TaperAndPinchOffOfA
